import Mathlib

/-!
# Transpiration rate with diffusion along the outlet channel

A carrier gas takes up vapour from a solid and leaves through a straight channel. The flow is steady and one-dimensional, the gases ideal, temperature and pressure uniform. The vapour is dilute, obeys Fick's law and neither reacts nor deposits; it is saturated at the entrance and removed at the far end. Its molar rate is n = Qs·c − Ds·Asec·dc/dxs, where c is its molar concentration, xs the distance from the entrance, Qs the carrier's volume flow, Ds the constant diffusion coefficient and Asec the cross-section. Ls is the channel length, cs the saturated concentration, z = xs/Ls, and s = Qs·Ls/(Ds·Asec) the Péclet number. The profile is c/cs = (1 − exp(−s(1 − z)))/(1 − exp(−s)). In units of the zero-flow rate Ds·Asec·cs/Ls, n is s/(1 − exp(−s)), and the rate Qs·cs of a saturated stream without diffusion is s.
-/

open Real

namespace TranspirationRateWithDiffusionAlongThe

/-- For the concentration profile c, the convective rate Qs·c and the diffusive rate −Ds·Asec·dc/dxs add up to Qs·cs/(1 − exp(−Qs·Ls/(Ds·Asec))), the same value at every position xs > 0. -/
theorem profile_carries_constant_rate (xs Ls Ds Asec Qs cs : ℝ) (hxs : 0 < xs) (hLs : 0 < Ls) (hDs : 0 < Ds) (hAsec : 0 < Asec)
    (hQs : 0 < Qs) (hcs : 0 < cs) (hne : 1 - exp ((-Qs) * Ls / (Ds * Asec)) ≠ 0) :
    Qs * cs * (1 - exp ((-Qs) * (Ls - xs) / (Ds * Asec))) / (1 - exp ((-Qs) * Ls / (Ds * Asec))) - Ds * Asec * deriv (fun xs ↦ cs * (1 - exp ((-Qs) * (Ls - xs) / (Ds * Asec))) / (1 - exp ((-Qs) * Ls / (Ds * Asec)))) xs = Qs * cs / (1 - exp ((-Qs) * Ls / (Ds * Asec))) := by
  have hder : HasDerivAt (fun xs ↦ cs * (1 - exp ((-Qs) * (Ls - xs) / (Ds * Asec))) / (1 - exp ((-Qs) * Ls / (Ds * Asec)))) _ xs :=
    ((((((hasDerivAt_id' _).const_sub Ls).const_mul (-Qs)).div_const (Ds * Asec)).exp.const_sub 1).const_mul cs).div_const (1 - exp ((-Qs) * Ls / (Ds * Asec)))
  rw [hder.deriv]
  field_simp
  ring

/-- At the entrance, z = 0, the profile c/cs equals 1. -/
theorem profile_saturated_at_entrance (s : ℝ) (hs : 0 < s) (hne : 1 - exp (-s) ≠ 0) :
    (1 - exp ((-s) * (1 - 0))) / (1 - exp (-s)) = 1 := by
  field_simp
  ring

/-- At the far end, z = 1, the profile c/cs equals 0. -/
theorem profile_vanishes_at_far_end (s : ℝ) (hs : 0 < s) (hne : 1 - exp (-s) ≠ 0) :
    (1 - exp ((-s) * (1 - 1))) / (1 - exp (-s)) = 0 := by
  norm_num

/-- For z > 0, the share of the rate carried by diffusion, −d(c/cs)/dz divided by s/(1 − exp(−s)), equals exp(−s(1 − z)). -/
theorem diffusive_share_of_rate (s z : ℝ) (hs : 0 < s) (hz : 0 < z) (hne : s / (1 - exp (-s)) ≠ 0)
    (hne1 : 1 - exp (-s) ≠ 0) :
    (-deriv (fun z ↦ (1 - exp ((-s) * (1 - z))) / (1 - exp (-s))) z) / (s / (1 - exp (-s))) = exp ((-s) * (1 - z)) := by
  have hder : HasDerivAt (fun z ↦ (1 - exp ((-s) * (1 - z))) / (1 - exp (-s))) _ z :=
    ((((hasDerivAt_id' _).const_sub 1).const_mul (-s)).exp.const_sub 1).div_const (1 - exp (-s))
  rw [hder.deriv]
  field_simp

/-- In units of the zero-flow rate, the vapour rate s/(1 − exp(−s)) equals the saturated-stream rate s plus s/(exp(s) − 1). -/
theorem rate_eq_saturated_stream_plus_excess (s : ℝ) (hs : 0 < s) (hne : 1 - exp (-s) ≠ 0) (hne1 : exp s - 1 ≠ 0) :
    s / (1 - exp (-s)) = s + s / (exp s - 1) := by
  simp only [Real.exp_add, Real.exp_sub, Real.exp_neg]
  field_simp
  ring

/-- The sum of the zero-flow and saturated-stream rates, divided by the full rate, is (1 + s)(1 − exp(−s))/s. For s > 0, its derivative with respect to s is exp(−s)(1 + s + s² − exp(s))/s². -/
theorem deriv_of_summed_rates_over_full_rate (s : ℝ) (hs : 0 < s) :
    deriv (fun s ↦ (1 + s) * (1 - exp (-s)) / s) s = exp (-s) * (1 + s + s ^ 2 - exp s) / s ^ 2 := by
  have hder : HasDerivAt (fun s ↦ (1 + s) * (1 - exp (-s)) / s) _ s :=
    (((hasDerivAt_id' _).const_add 1).fun_mul ((hasDerivAt_id' _).fun_neg.exp.const_sub 1)).fun_div (hasDerivAt_id' _) (by positivity)
  rw [hder.deriv]
  simp only [Real.exp_add, Real.exp_sub, Real.exp_neg]
  field_simp
  ring

/-- The ratio 1/(1 − exp(−s)) of the vapour rate to the saturated-stream rate exceeds 1 by 1/(exp(s) − 1). -/
theorem relative_excess_over_saturated_stream (s : ℝ) (hs : 0 < s) (hne : 1 - exp (-s) ≠ 0) (hne1 : exp s - 1 ≠ 0) :
    1 / (1 - exp (-s)) - 1 = 1 / (exp s - 1) := by
  simp only [Real.exp_add, Real.exp_sub, Real.exp_neg]
  field_simp
  ring

end TranspirationRateWithDiffusionAlongThe
